import Mathlib

/-!
# Van der Waals binding of rough copper pads: response to roughness correlation and gap width

Two rigid copper pads face each other across a vacuum gap of mean width D. Each surface patch is assumed to contribute the non-retarded van der Waals energy per area −A/(12πH²), with Hamaker constant A and local gap H = D(1 + u); u is the relative deviation from the mean gap. To second order in roughness, the binding energy per area is B = A(1 + 3σ²/D²)/(12πD²), where σ² is the gap variance.

In the reference state, one face has rms roughness s and the other is smooth; eg = 3s²/D² is this state's relative roughness correction. If both faces have roughness s, and their heights along a common axis have correlation coefficient rh, then σ² = 2s²(1 − rh).

The theorems are algebraic identities for (D/H)² and for the relative change B′/B − 1 from the reference value B to a changed value B′.
-/

open Real

namespace VanDerWaalsBindingOfRough

/-- For u > 0, the local gap factor (D/H)² = 1/(1 + u)² equals its second-order expansion 1 − 2u + 3u² minus the exact remainder u³(4 + 3u)/(1 + u)². -/
theorem inverse_square_gap_expansion_with_remainder (u : ℝ) (hu : 0 < u) :
    1 / (1 + u) ^ 2 = 1 - 2 * u + 3 * u ^ 2 - u ^ 3 * (4 + 3 * u) / (1 + u) ^ 2 := by
  field_simp
  ring

/-- When the smooth face also acquires roughness s, with correlation rh and at fixed mean gap, the second-order expression for the relative change in binding energy simplifies to (1 − 2·rh)·eg/(1 + eg), for eg > 0. -/
theorem binding_change_for_correlated_roughness (eg rh : ℝ) (heg : 0 < eg) :
    (1 + 2 * eg * (1 - rh)) / (1 + eg) - 1 = (1 - 2 * rh) * eg / (1 + eg) := by
  field_simp
  ring

/-- When the smooth face also acquires roughness s, with correlation 1/2 and at fixed mean gap, the second-order expression for the relative change in binding energy is zero, for eg > 0. -/
theorem binding_change_vanishes_at_correlation_one_half (eg : ℝ) (heg : 0 < eg) :
    (1 + 2 * eg * (1 - 1 / 2)) / (1 + eg) - 1 = 0 := by
  field_simp
  ring

/-- When the mean gap is doubled at fixed roughness, the second-order expression for the relative change in binding energy equals −3/4 − 3·eg/(16(1 + eg)), for eg > 0. -/
theorem binding_change_for_doubled_mean_gap (eg : ℝ) (heg : 0 < eg) :
    (1 + eg / 4) / (4 * (1 + eg)) - 1 = (-3) / 4 - 3 * eg / (16 * (1 + eg)) := by
  field_simp
  ring

end VanDerWaalsBindingOfRough
